import Mathlib

/-!
# Etch-ratio threshold for net crystal growth in cyclic deposition and etching

Deposition, etching and a pause alternate. Deposition grows crystal in mask windows at constant rate gc and amorphous deposit on the mask at constant rate ga; on a bare mask the deposit starts only after the incubation time ts, on a covered one immediately. Etching removes crystal at constant rate ec and deposit at rate sr·ec, so sr is the etch ratio; ga/gc is the growth ratio. The deposition step lasts td, u = td − ts is its part beyond incubation, and the pause lasts tq. A just-clearing cycle starts with a bare mask and stops etching once it is bare again; for td ≥ ts its etch lasts ga·u/(sr·ec) and the crystal gains the thickness gc·td − ga·u/sr. An over-etch prolongs this etch by the fraction w. The number n counts cycles or deposition steps, as specified.
-/

open Real

namespace EtchRatioThresholdForNetCrystal

/-- The gain of a just-clearing cycle with td ≥ ts equals the crystal grown during incubation, gc·ts, plus gc·(1 − (ga/gc)/sr)·(td − ts). -/
theorem gain_eq_incubation_growth_plus_linear_term (gc ga sr ts td : ℝ) (hgc : 0 < gc) (hga : 0 < ga) (hsr : 0 < sr) (hts : 0 < ts)
    (htd : 0 < td) :
    gc * td - ga / sr * (td - ts) = gc * ts + gc * (1 - ga / gc / sr) * (td - ts) := by
  field_simp
  ring

/-- The expression for the gain of a just-clearing cycle beyond incubation has the derivative gc·(1 − (ga/gc)/sr) with respect to the deposition time td. -/
theorem deriv_gain_wrt_deposition_time (gc ga sr ts td : ℝ) (hgc : 0 < gc) (hga : 0 < ga) (hsr : 0 < sr) (hts : 0 < ts)
    (htd : 0 < td) :
    deriv (fun td ↦ gc * td - ga / sr * (td - ts)) td = gc * (1 - ga / gc / sr) := by
  have hder : HasDerivAt (fun td ↦ gc * td - ga / sr * (td - ts)) _ td :=
    ((hasDerivAt_id' _).const_mul gc).fun_sub (((hasDerivAt_id' _).sub_const ts).const_mul (ga / sr))
  rw [hder.deriv]
  field_simp

/-- When the etch ratio equals the growth ratio ga/gc, a just-clearing cycle with td ≥ ts gains gc·ts, independent of td. -/
theorem gain_at_threshold_eq_incubation_growth (gc ga ts td : ℝ) (hgc : 0 < gc) (hga : 0 < ga) (hts : 0 < ts) (htd : 0 < td) :
    gc * td - ga / (ga / gc) * (td - ts) = gc * ts := by
  field_simp
  ring

/-- For sr ≠ ga/gc, the expression for the gain beyond incubation vanishes at td = ts·(ga/gc)/(ga/gc − sr), which is a positive time when sr < ga/gc. -/
theorem gain_vanishes_at_limiting_deposition_time (gc ga sr ts : ℝ) (hgc : 0 < gc) (hga : 0 < ga) (hsr : 0 < sr) (hts : 0 < ts)
    (hne : ga / gc - sr ≠ 0) :
    gc * (ts * (ga / gc) / (ga / gc - sr)) - ga / sr * (ts * (ga / gc) / (ga / gc - sr) - ts) = 0 := by
  grind

/-- A just-clearing cycle with deposition time ts + u, where u > 0, has zero gain at the etch ratio (ga/gc)·(1 − ts/(ts + u)). -/
theorem gain_vanishes_at_break_even_etch_ratio (gc ga ts u : ℝ) (hgc : 0 < gc) (hga : 0 < ga) (hts : 0 < ts) (hu : 0 < u)
    (hne : ga / gc * (1 - ts / (ts + u)) ≠ 0) :
    gc * (ts + u) - ga / (ga / gc * (1 - ts / (ts + u))) * u = 0 := by
  grind

/-- The total gain of n incompletely cleared cycles followed by a final just-clearing etch is taken as n times the just-clearing gain minus (n − 1)·ga·ts/sr. It equals gc·(1 − (ga/gc)/sr) times the total deposition time n·(ts + u), plus ga·ts/sr. -/
theorem incomplete_clearing_gain_in_terms_of_total_deposition_time (gc ga sr ts u n : ℝ) (hgc : 0 < gc) (hga : 0 < ga) (hsr : 0 < sr) (hts : 0 < ts)
    (hu : 0 < u) (hn : 0 < n) :
    n * (gc * (ts + u) - ga * u / sr) - (n - 1) * ga * ts / sr = gc * (1 - ga / gc / sr) * n * (ts + u) + ga * ts / sr := by
  field_simp
  ring

/-- For n deposition steps that begin on a bare mask, the total gain H = n·gc·ts satisfies the bound H ≤ (1 − (ga/gc)/sr)·H + n·ga·ts/sr with equality. -/
theorem schedule_bound_is_equality_at_total_incubation_growth (gc ga sr ts n : ℝ) (hgc : 0 < gc) (hga : 0 < ga) (hsr : 0 < sr) (hts : 0 < ts)
    (hn : 0 < n) :
    (1 - ga / gc / sr) * (n * gc * ts) + n * ga * ts / sr - n * gc * ts = 0 := by
  field_simp
  ring

/-- With an over-etch by the fraction w and the etch ratio (1 + w)·ga/gc, a cycle with deposition time ts + u gains gc·ts for every u > 0. -/
theorem over_etch_gain_at_raised_threshold (gc ga ts u w : ℝ) (hgc : 0 < gc) (hga : 0 < ga) (hts : 0 < ts) (hu : 0 < u) (hw : 0 < w) :
    gc * (ts + u) - (1 + w) * ga * u / ((1 + w) * ga / gc) = gc * ts := by
  field_simp
  ring

/-- For u > 0, the mean growth rate of a just-clearing cycle (its gain divided by the sum of deposition, etch and pause times) has the derivative gc·tq·(1 − Sᵣ/sr)/(ts + tq + (1 + ga/(sr·ec))·u)² with respect to u. Here Sᵣ stands for (ga/gc)·(1 + (ts/tq)·(1 + gc/ec)). -/
theorem deriv_mean_growth_rate (gc ga ec sr ts tq u : ℝ) (hgc : 0 < gc) (hga : 0 < ga) (hec : 0 < ec) (hsr : 0 < sr)
    (hts : 0 < ts) (htq : 0 < tq) (hu : 0 < u) :
    deriv (fun u ↦ (gc * (ts + u) - ga * u / sr) / (ts + u + ga * u / (sr * ec) + tq)) u = gc * tq * (1 - ga / gc * (1 + ts / tq * (1 + gc / ec)) / sr) / (ts + tq + (1 + ga / (sr * ec)) * u) ^ 2 := by
  have hder : HasDerivAt (fun u ↦ (gc * (ts + u) - ga * u / sr) / (ts + u + ga * u / (sr * ec) + tq)) _ u :=
    ((((hasDerivAt_id' _).const_add ts).const_mul gc).fun_sub (((hasDerivAt_id' _).const_mul ga).div_const sr)).fun_div ((((hasDerivAt_id' _).const_add ts).fun_add (((hasDerivAt_id' _).const_mul ga).div_const (sr * ec))).add_const tq) (by positivity)
  rw [hder.deriv]
  field_simp
  ring

end EtchRatioThresholdForNetCrystal
